import Mathlib

/-!
# Algebraic steps in the Kramers–Heisenberg–Dirac cross section

Off-resonant light scattering takes an atom or molecule from state i to f through intermediate states n, in the electric dipole approximation and to second order in the field. With ω_ni = (E_n − E_i)/ħ and ω_nf = (E_n − E_f)/ħ, the symbols are a = ω_ni, b = ω_nf and y = ω, the incident angular frequency. By energy conservation, y − a + b is the scattered angular frequency ω′. Written with dipole matrix elements, both second-order A·p terms carry the factor ω_ni·ω_nf.

In the cross section, yp = ω′, hb = ħ, ep = ε₀ (vacuum permittivity), cc = c (speed of light) and vol = V (quantisation volume). The transition amplitude is taken as −ħ√(ωω′)/(2ε₀V) times u′*·α·u, with scattering tensor α and incident and scattered polarisations u and u′. All variables are assumed positive.
-/

open Real

namespace AlgebraicStepsInTheKramersHeisenberg

/-- For ω ≠ ω_ni, the frequency factor ω_ni·ω_nf/(ω_ni − ω) of the absorption-first term equals ωω′/(ω_ni − ω) + (ω_nf + ω), where ω′ = ω − ω_ni + ω_nf. -/
theorem absorption_first_frequency_factor_split (a b y : ℝ) (ha : 0 < a) (hb : 0 < b) (hy : 0 < y) (hne : a - y ≠ 0) :
    a * b / (a - y) = y * (y - a + b) / (a - y) + (b + y) := by
  field_simp
  ring

/-- The frequency factor ω_ni·ω_nf/(ω_nf + ω) of the emission-first term equals ωω′/(ω_nf + ω) + (ω_ni − ω), where ω′ = ω − ω_ni + ω_nf. -/
theorem emission_first_frequency_factor_split (a b y : ℝ) (ha : 0 < a) (hb : 0 < b) (hy : 0 < y) :
    a * b / (b + y) = y * (y - a + b) / (b + y) + (a - y) := by
  field_simp
  ring

/-- The product of the inverse photon flux V/c, the golden-rule factor 2π/ħ, the squared amplitude prefactor (ħ√(ωω′)/(2ε₀V))² and the mode density Vω′²/((2π)³ħc³) per unit energy and solid angle equals ωω′³/((4πε₀)²c⁴). -/
theorem photon_cross_section_prefactor (y yp hb ep cc vol : ℝ) (hy : 0 < y) (hyp : 0 < yp) (hhb : 0 < hb) (hep : 0 < ep)
    (hcc : 0 < cc) (hvol : 0 < vol) :
    vol / cc * (2 * π / hb) * (hb * √(y * yp) / (2 * ep * vol)) ^ 2 * vol * yp ^ 2 / ((2 * π) ^ 3 * hb * cc ^ 3) = y * yp ^ 3 / ((4 * π * ep) ^ 2 * cc ^ 4) := by
  field_simp
  rw [Real.sq_sqrt (by positivity)]
  ring

end AlgebraicStepsInTheKramersHeisenberg
